import Mathlib

/-!
# Electron barrier at a metal–semiconductor contact with interface bonds

A metal and a semiconductor are joined by identical interface bonds. Each bond passes n electrons from its semiconductor end to its metal end. The energy of the semiconductor end is taken as quadratic in n, the metal exchanges electrons at fixed energy, and the bond layer is neutral as a whole.

Es is the semiconductor's band gap, chs its electron affinity and pM the metal's work function. With equal n on all bonds, the electrostatic energy per bond is Ks·n²/2. Vs is the downward shift of the semiconductor bands relative to the metal, as an energy, per electron transferred on each bond. Ls is the part of Ks due to the lateral non-uniformity of the charge, so Ks = Vs + Ls. ns is the equilibrium value of n, and gs = 1 − Vs/(Es + Ks). The electron barrier is the conduction band edge just outside the bond layer minus the Fermi level.
-/

open Real

namespace ElectronBarrierAtAMetalSemiconductor

/-- At n = 1, the quadratic energy of the semiconductor end equals the electron affinity plus the band gap, the cost of removing one electron from the bulk. -/
theorem semiconductor_end_energy_at_one_electron_removed (Es chs : ℝ) (hEs : 0 < Es) (hchs : 0 < chs) :
    (chs + Es / 2) * 1 + Es * 1 ^ 2 / 2 = chs + Es := by
  ring

/-- At n = −1, the quadratic energy of the semiconductor end equals minus the electron affinity, the energy of adding one electron to the bulk. -/
theorem semiconductor_end_energy_at_one_electron_added (Es chs : ℝ) (hEs : 0 < Es) (hchs : 0 < chs) :
    (chs + Es / 2) * (-1) + Es * (-1) ^ 2 / 2 = -chs := by
  ring

/-- The derivative of the total energy per bond with respect to the number n of transferred electrons is zero at n = (pM − chs − Es/2)/(Es + Ks). -/
theorem bond_energy_stationary_at_equilibrium_transfer (Es chs pM Ks ns : ℝ) (hEs : 0 < Es) (hchs : 0 < chs) (hpM : 0 < pM) (hKs : 0 < Ks)
    (ens : ns = (pM - chs - Es / 2) / (Es + Ks)) :
    deriv (fun n ↦ (chs + Es / 2) * n + Es * n ^ 2 / 2 - pM * n + Ks * n ^ 2 / 2) ns = 0 := by
  subst ens
  have hder : HasDerivAt (fun n ↦ (chs + Es / 2) * n + Es * n ^ 2 / 2 - pM * n + Ks * n ^ 2 / 2) _ ((pM - chs - Es / 2) / (Es + Ks)) :=
    ((((hasDerivAt_id' _).const_mul (chs + Es / 2)).fun_add ((((hasDerivAt_id' _).fun_pow 2).const_mul Es).div_const 2)).fun_sub ((hasDerivAt_id' _).const_mul pM)).fun_add ((((hasDerivAt_id' _).fun_pow 2).const_mul Ks).div_const 2)
  rw [hder.deriv]
  grind

/-- The Schottky–Mott barrier pM − chs, lowered by the band shift Vs·ns, equals the weighted mean of pM − chs and half the band gap, with weights gs and 1 − gs. -/
theorem barrier_eq_weighted_schottky_mott_and_midgap (Es chs pM Ks Vs gs ns : ℝ) (hEs : 0 < Es) (hchs : 0 < chs) (hpM : 0 < pM) (hKs : 0 < Ks)
    (hVs : 0 < Vs) (egs : gs = 1 - Vs / (Es + Ks))
    (ens : ns = (pM - chs - Es / 2) / (Es + Ks)) :
    pM - chs - Vs * ns = gs * (pM - chs) + (1 - gs) * Es / 2 := by
  subst ens egs
  ring

/-- With Ks = Vs + Ls, the weight 1 − Vs/(Es + Ks) of the Schottky–Mott barrier equals (Es + Ls)/(Es + Ls + Vs). -/
theorem schottky_mott_weight_eq_energy_ratio (Es Vs Ls : ℝ) (hEs : 0 < Es) (hVs : 0 < Vs) (hLs : 0 < Ls) :
    1 - Vs / (Es + (Vs + Ls)) = (Es + Ls) / (Es + Ls + Vs) := by
  field_simp
  ring

end ElectronBarrierAtAMetalSemiconductor
